import Mathlib

/-!
# Average fault probability of a dense line array

Parallel conducting lines of width ww and spacing ss repeat with pitch pp = ww + ss. Circular defects land uniformly at random. Their diameter x has density x/aa² up to the peak diameter aa, and aa²/x³ beyond. An extra-material defect causes a short when it spans a gap; a missing-material defect causes an open when it spans a line. LL is the width to be spanned: ss for shorts, ww for opens. The fault probability per defect, Θ(LL), is the probability that the diameter exceeds x, averaged over LL ≤ x ≤ LL + pp. For LL ≥ aa it has the closed form aa²/(2·LL·(LL + pp)), taken as given here. kap is a common scale factor of ww and ss, and NN is the number of lines in a finite array.
-/

open Real

namespace AverageFaultProbabilityOfADense

/-- The difference form aa²/(2·pp)·(1/LL − 1/(LL + pp)) of the average fault probability equals the closed form aa²/(2·LL·(LL + pp)). -/
theorem fault_probability_difference_form_eq_closed_form (aa LL pp : ℝ) (haa : 0 < aa) (hLL : 0 < LL) (hpp : 0 < pp) :
    aa ^ 2 / (2 * pp) * (1 / LL - 1 / (LL + pp)) = aa ^ 2 / (2 * LL * (LL + pp)) := by
  field_simp
  ring

/-- The polynomial 3·aa⁴ − 8·aa³·LL + 6·aa²·LL² − LL⁴, the numerator of the correction subtracted from the closed form when LL < aa ≤ LL + pp, factors as (aa − LL)³·(3·aa + LL). -/
theorem narrow_target_correction_numerator_factors (aa LL : ℝ) (haa : 0 < aa) (hLL : 0 < LL) :
    3 * aa ^ 4 - 8 * aa ^ 3 * LL + 6 * aa ^ 2 * LL ^ 2 - LL ^ 4 = (aa - LL) ^ 3 * (3 * aa + LL) := by
  ring

/-- The expression aa²/(2·pp·ss) for the mean number of gaps bridged per extra-material defect equals 1 + ss/pp times the closed-form short probability aa²/(2·ss·(ss + pp)). -/
theorem mean_gaps_bridged_eq_factor_times_short_probability (aa pp ss : ℝ) (haa : 0 < aa) (hpp : 0 < pp) (hss : 0 < ss) :
    aa ^ 2 / (2 * pp * ss) = (1 + ss / pp) * aa ^ 2 / (2 * ss * (ss + pp)) := by
  field_simp
  ring

/-- Multiplying the spacing ss and the line width ww by kap, at fixed peak diameter aa, divides the closed-form short probability aa²/(2·ss·(2·ss + ww)) by kap². -/
theorem short_probability_scales_as_inverse_square (aa ss ww kap : ℝ) (haa : 0 < aa) (hss : 0 < ss) (hww : 0 < ww) (hkap : 0 < kap) :
    aa ^ 2 / (2 * kap * ss * (2 * kap * ss + kap * ww)) = aa ^ 2 / (2 * ss * (2 * ss + ww)) / kap ^ 2 := by
  field_simp

/-- At fixed pitch pp and peak diameter aa, the derivative of the closed-form fault probability with respect to LL is −aa²·(2·LL + pp)/(2·LL²·(LL + pp)²). -/
theorem deriv_fault_probability_at_fixed_pitch (aa LL pp : ℝ) (haa : 0 < aa) (hLL : 0 < LL) (hpp : 0 < pp) :
    deriv (fun LL ↦ aa ^ 2 / (2 * LL * (LL + pp))) LL = (-aa ^ 2) * (2 * LL + pp) / (2 * LL ^ 2 * (LL + pp) ^ 2) := by
  have hder : HasDerivAt (fun LL ↦ aa ^ 2 / (2 * LL * (LL + pp))) _ LL :=
    (hasDerivAt_const _ (aa ^ 2)).fun_div (((hasDerivAt_id' _).const_mul 2).fun_mul ((hasDerivAt_id' _).add_const pp)) (by positivity)
  rw [hder.deriv]
  field_simp
  ring

/-- For an array of NN lines, the length that multiplies the short probability in the average critical area per unit length, NN − 1 pitches plus one spacing, equals NN pitches minus one line width. -/
theorem finite_array_effective_width_for_shorts (ss ww NN : ℝ) (hss : 0 < ss) (hww : 0 < ww) (hNN : 0 < NN) :
    (NN - 1) * (ss + ww) + ss = NN * (ss + ww) - ww := by
  ring

end AverageFaultProbabilityOfADense
